import Mathlib

/-!
# Slip flow of a dilute gas through a tube

A dilute ideal gas flows through a round tube in steady, isothermal, fully developed laminar flow, without inertia or end effects and to first order in wall slip. The tube has radius a and length Lt, and r is the distance from its axis. The gas has viscosity mu, and G = −dp/dz is the pressure drop per unit length along the tube. Maxwell's condition for the axial velocity u at the wall is u(a) = −s·u′(a), with slip length s. The product of slip length and pressure is (2 − f)/f · mu · √(π·th/(2M)), where f is the accommodation coefficient, th = k_B·T the thermal energy and M the mass of one molecule. D is the inlet pressure minus the outlet pressure. Throughput means pressure times volume flow.
-/

open Real

namespace SlipFlowOfADiluteGas

/-- The velocity profile u(r) = G(a² − r² + 2as)/(4mu) satisfies Maxwell's slip condition at the tube wall, r = a. -/
theorem velocity_profile_satisfies_maxwell_slip_condition (a s mu G : ℝ) (ha : 0 < a) (hs : 0 < s) (hmu : 0 < mu) (hG : 0 < G) :
    G * (a ^ 2 - a ^ 2 + 2 * a * s) / (4 * mu) = (-s) * deriv (fun r ↦ G * (a ^ 2 - r ^ 2 + 2 * a * s) / (4 * mu)) a := by
  have hder : HasDerivAt (fun r ↦ G * (a ^ 2 - r ^ 2 + 2 * a * s) / (4 * mu)) _ a :=
    (((((hasDerivAt_id' _).fun_pow 2).const_sub (a ^ 2)).add_const (2 * a * s)).const_mul G).div_const (4 * mu)
  rw [hder.deriv]
  ring

/-- When the product of slip length and pressure is inserted into the slip part of the throughput, the viscosity cancels. The result is (2 − f)/f · π·a³·D/(2Lt) · √(π·th/(2M)). -/
theorem viscosity_cancels_in_slip_throughput (a mu D Lt f th M : ℝ) (ha : 0 < a) (hmu : 0 < mu) (hD : 0 < D) (hLt : 0 < Lt)
    (hf : 0 < f) (hth : 0 < th) (hM : 0 < M) :
    π * a ^ 3 * ((2 - f) / f * mu * √(π * th / (2 * M))) * D / (2 * mu * Lt) = (2 - f) / f * π * a ^ 3 * D / (2 * Lt) * √(π * th / (2 * M)) := by
  field_simp

end SlipFlowOfADiluteGas
